import Mathlib

/-!
# Error variance after one update of a scalar Kalman filter

The drifting temperature of a silicon wafer is read with a pyrometer, and the readings are smoothed with a scalar Kalman filter. Just before a reading, the predicted temperature has error variance M > 0. The reading has error variance r > 0. Both errors have zero mean and are uncorrelated with each other. An update with gain g adds to the prediction g times the difference between the reading and the prediction. The error variance just after the update is then (1 − g)²·M + g²·r; the theorems take this expression as their starting point. The symbol gm denotes the Kalman gain M/(M + r).
-/

open Real

namespace ErrorVarianceAfterOneUpdateOf

/-- At a positive gain g, the derivative of the updated error variance (1 − g)²·M + g²·r with respect to g, with M and r held fixed, is 2·(g·(M + r) − M). -/
theorem deriv_updated_variance_wrt_gain (M r g : ℝ) (hM : 0 < M) (hr : 0 < r) (hg : 0 < g) :
    deriv (fun g ↦ (1 - g) ^ 2 * M + g ^ 2 * r) g = 2 * (g * (M + r) - M) := by
  have hder : HasDerivAt (fun g ↦ (1 - g) ^ 2 * M + g ^ 2 * r) _ g :=
    ((((hasDerivAt_id' _).const_sub 1).fun_pow 2).mul_const M).fun_add (((hasDerivAt_id' _).fun_pow 2).mul_const r)
  rw [hder.deriv]
  ring

/-- At the Kalman gain gm = M/(M + r), the updated error variance equals r·gm, the error variance of the reading times the gain. -/
theorem updated_variance_at_kalman_gain (M r gm : ℝ) (hM : 0 < M) (hr : 0 < r) (egm : gm = M / (M + r)) :
    (1 - gm) ^ 2 * M + gm ^ 2 * r = r * gm := by
  subst egm
  field_simp
  ring

end ErrorVarianceAfterOneUpdateOf
